import Mathlib

/-!
# Step edges and suboxide densities at the oxidizing Si(111) surface

Si(111) is oxidized one atomic plane at a time. The upper plane of a bilayer is being removed in stripes with straight edges along [11̄0], with at least one retained row between stripes. The lattice is unstrained, each cut Si–Si bond is replaced by Si–O, and removed atoms become Si⁴⁺. Siⁿ⁺ denotes a Si atom with n O neighbours and 4 − n Si neighbours.

fx is the removed fraction of the upper plane. sx is 1/M, where M is the mean number of atomic rows per stripe period, removed plus retained. In units of the number of atoms per area in one full plane, counting the rows gives the densities 1 − fx + sx for Si¹⁺, sx for Si²⁺ and fx − sx for Si³⁺.
-/

open Real

namespace StepEdgesAndSuboxideDensitiesAt

/-- The Si¹⁺, Si²⁺ and Si³⁺ atoms together have 1 + 2·fx Si–O bonds per atom of a full plane, whatever the value of sx. -/
theorem si_o_bond_count_independent_of_step_edges (fx sx : ℝ) (hfx : 0 < fx) (hsx : 0 < sx) :
    1 - fx + sx + 2 * sx + 3 * (fx - sx) = 1 + 2 * fx := by
  ring

/-- The derivative of the Si³⁺/Si¹⁺ density ratio with respect to sx, at fixed fx, is −1/(1 − fx)² at sx = 0. -/
theorem deriv_si3_si1_ratio_at_zero_edge_density (fx : ℝ) (hfx : 0 < fx) (hne : 1 - fx + 0 ≠ 0) (hne1 : (1 - fx) ^ 2 ≠ 0) :
    deriv (fun sx ↦ (fx - sx) / (1 - fx + sx)) 0 = (-1) / (1 - fx) ^ 2 := by
  have hder : HasDerivAt (fun sx ↦ (fx - sx) / (1 - fx + sx)) _ 0 :=
    ((hasDerivAt_id' _).const_sub fx).fun_div ((hasDerivAt_id' _).const_add (1 - fx)) (by positivity)
  rw [hder.deriv]
  ring

end StepEdgesAndSuboxideDensitiesAt
